import Mathlib

/-!
# Parasitic gate capacitance of InGaAs fin transistors from a length series

InGaAs fin transistors differ in gate length alone. At each of two gate voltages, a and b, the gate capacitance is a straight line in the mask length. The slopes ka and kb are the gate-to-channel capacitance per gated area times the gated perimeter. The length bias dl is the mask length minus the effective channel length, the same for all devices and both voltages. The parasitic capacitance cp does not depend on gate length. It is the same at both voltages, except where it is cp at b and cp + dd at a.

For the gate stack, qq is a change of charge per gated area, and co and cs are the oxide and semiconductor capacitances per area, both taken as constant. The gate-voltage change is qq/co across the oxide plus qq/cs in the semiconductor.
-/

open Real

namespace ParasiticGateCapacitanceOfIngaasFin

/-- The gate capacitance extrapolated to zero mask length, minus the parasitic capacitance, equals −ka·dl. -/
theorem intercept_error_eq_neg_slope_mul_length_bias (ka cp dl : ℝ) (hka : 0 < ka) (hcp : 0 < cp) (hdl : 0 < dl) :
    cp + ka * (0 - dl) - cp = (-ka) * dl := by
  ring

/-- For two lines with different slopes and the same parasitic capacitance and length bias, minus the difference of the intercepts divided by the difference of the slopes equals the length bias dl. -/
theorem length_bias_from_intercepts_and_slopes (ka kb cp dl : ℝ) (hka : 0 < ka) (hkb : 0 < kb) (hcp : 0 < cp) (hdl : 0 < dl)
    (hne : ka - kb ≠ 0) :
    (-(cp - ka * dl - (cp - kb * dl))) / (ka - kb) = dl := by
  field_simp
  ring

/-- If the parasitic capacitance is cp + dd at voltage a and cp at voltage b, the crossing-point formula (ka·intercept b − kb·intercept a)/(ka − kb) gives cp − kb·dd/(ka − kb). -/
theorem extracted_capacitance_with_voltage_dependent_parasitic (ka kb cp dl dd : ℝ) (hka : 0 < ka) (hkb : 0 < kb) (hcp : 0 < cp) (hdl : 0 < dl)
    (hdd : 0 < dd) (hne : ka - kb ≠ 0) :
    (ka * (cp - kb * dl) - kb * (cp + dd - ka * dl)) / (ka - kb) = cp - kb * dd / (ka - kb) := by
  field_simp
  ring

/-- The reciprocal of the derivative of the gate-voltage change with respect to the charge per area qq is co·cs/(co + cs), the series combination of the oxide and semiconductor capacitances. -/
theorem gate_to_channel_capacitance_eq_series_capacitance (qq co cs : ℝ) (hqq : 0 < qq) (hco : 0 < co) (hcs : 0 < cs)
    (hne : deriv (fun qq ↦ qq / co + qq / cs) qq ≠ 0) :
    1 / deriv (fun qq ↦ qq / co + qq / cs) qq = co * cs / (co + cs) := by
  have hder : HasDerivAt (fun qq ↦ qq / co + qq / cs) _ qq :=
    ((hasDerivAt_id' _).div_const co).fun_add ((hasDerivAt_id' _).div_const cs)
  rw [hder.deriv]
  field_simp
  ring

end ParasiticGateCapacitanceOfIngaasFin
